import Mathlib

/-!
# Stored charge and lifetime sensitivity in diode reverse recovery

A diode carries a steady forward current J until time t = 0, when the circuit starts to lower the current linearly, so that it is J − r·t with r > 0. The stored charge changes at a rate equal to the current minus the charge divided by a constant lifetime th. Qs is the stored charge at time t. The reverse current is taken to peak when the stored charge reaches zero, and x is the time from the start of the ramp to this peak, divided by th. The lifetime can be inferred from the peak. ks is the derivative of the logarithm of the inferred lifetime with respect to the logarithm of the peak reverse current's magnitude, at fixed forward current and slope. Ds = 1 − (1 + x)·exp(−x) is the denominator in ks = (1 − exp(−x))²/Ds.
-/

open Real

namespace StoredChargeAndLifetimeSensitivityIn

/-- During the linear current ramp, the time derivative of the given stored charge equals the current J − r·t minus the recombination rate Qs/th. -/
theorem stored_charge_satisfies_charge_balance (t th r J Qs : ℝ) (ht : 0 < t) (hth : 0 < th) (hr : 0 < r) (hJ : 0 < J)
    (eQs : Qs = th * (J - r * t + r * th * (1 - exp ((-t) / th)))) :
    deriv (fun t ↦ th * (J - r * t + r * th * (1 - exp ((-t) / th)))) t = J - r * t - Qs / th := by
  subst eQs
  have hder : HasDerivAt (fun t ↦ th * (J - r * t + r * th * (1 - exp ((-t) / th)))) _ t :=
    ((((hasDerivAt_id' _).const_mul r).const_sub J).fun_add ((((hasDerivAt_id' _).fun_neg.div_const th).exp.const_sub 1).const_mul (r * th))).const_mul th
  rw [hder.deriv]
  field_simp
  ring

/-- At the start of the ramp, the expression for the stored charge equals the forward current times the lifetime. -/
theorem initial_stored_charge_eq_current_mul_lifetime (th r J : ℝ) (hth : 0 < th) (hr : 0 < r) (hJ : 0 < J) :
    th * (J - r * 0 + r * th * (1 - exp ((-0) / th))) = J * th := by
  simp
  ring

/-- The logarithmic sensitivity ks of the inferred lifetime to the peak reverse current, minus 1, equals exp(−x)·(x − 1 + exp(−x))/Ds. -/
theorem lifetime_sensitivity_sub_one_eq (x Ds ks : ℝ) (hx : 0 < x) (hne : Ds ≠ 0) (eDs : Ds = 1 - (1 + x) * exp (-x))
    (eks : ks = (1 - exp (-x)) ^ 2 / Ds) :
    ks - 1 = exp (-x) * (x - 1 + exp (-x)) / Ds := by
  subst eks eDs
  grind

end StoredChargeAndLifetimeSensitivityIn
